import Mathlib

/-!
# Barrier lowering at a Schottky contact with low-barrier patches

Electrons cross a metal–semiconductor contact through a low-barrier patch, over a potential pass in the uniformly doped depletion layer. The layer has width W and band bending V_bb (in volts). Lowerings are divided by V_bb, and x is the distance of the pass from the interface divided by W.

In the first theorem the band edge is parabolic, image force aside, and a small patch lowers the potential at distance z by P/z^k, with P a constant strength, k = 2 for a disc and k = 1 for a strip.

In the second the field keeps its interface value 2V_bb/W, and a small disc (k = 2) and the image force act together. There x0 is the value of x for the image force alone, equal to its barrier lowering divided by 4V_bb.
-/

open Real

namespace BarrierLoweringAtASchottkyContact

/-- The band-edge drop 2x − x² and the patch's own contribution (2/k)x(1 − x) at the pass add up to a lowering of (2 + 2/k)x − (1 + 2/k)x², in units of the band bending. -/
theorem patch_lowering_eq_quadratic_in_pass_depth (k x : ℝ) (hk : 0 < k) (hx : 0 < x) :
    2 * x - x ^ 2 + 2 / k * x * (1 - x) = (2 + 2 / k) * x - (1 + 2 / k) * x ^ 2 := by
  ring

/-- The contributions at the pass from the uniform field, 2x, the disc, (x³ − x0²x)/x², and the image force, 2x0²/x, add up to a total lowering of 3x + x0²/x, in units of the band bending. -/
theorem disc_and_image_force_lowering_in_uniform_field (x x0 : ℝ) (hx : 0 < x) (hx0 : 0 < x0) :
    2 * x + (x ^ 3 - x0 ^ 2 * x) / x ^ 2 + 2 * x0 ^ 2 / x = 3 * x + x0 ^ 2 / x := by
  field_simp
  ring

end BarrierLoweringAtASchottkyContact
